import Mathlib

/-!
# Diffusion Monte Carlo of the harmonic oscillator at finite time step: Gaussian kernel and mixed energy estimate

Diffusion Monte Carlo without importance sampling is applied to a harmonic oscillator of mass m, frequency ω and ground-state energy E₀ = ħω/2. Lengths are in units of √(ħ/mω), and ep = ωτ is the dimensionless time step. One step from position y to position q has the kernel exp(−ep·q²/4)·exp(−(q−y)²/(2ep))·exp(−ep·y²/4)/√(2π·ep). It acts on exp(−σy²/2 + kap·y), where kap is the linear coefficient in the exponent; absorbing the factor exp(−ep·y²/4) replaces σ by Bq = σ + ep/2.

The long-time walker density is proportional to exp(−sg·q²/2), with sg = √(1 + ep²/4). The trial function exp(−gm·q²/2), used only for measurement, has the local energy E₀[gm + (1 − gm²)q²]. The mixed estimate averages this over the product of trial function and walker density, a centred Gaussian of variance 1/(sg + gm). The theorems are algebraic steps of this calculation.
-/

open Real

namespace DiffusionMonteCarloOfTheHarmonic

/-- For positive ep and Bq, the exponent under the integral over the starting position y equals −(1 + Bq·ep)/(2ep) times the square of y − (q + ep·kap)/(1 + Bq·ep), plus the y-independent term (−Bq·q²/2 + kap·q + ep·kap²/2)/(1 + Bq·ep). -/
theorem kernel_exponent_complete_square (ep Bq q y kap : ℝ) (hep : 0 < ep) (hBq : 0 < Bq) :
    (-(q - y) ^ 2) / (2 * ep) - Bq * y ^ 2 / 2 + kap * y = (-(1 + Bq * ep)) / (2 * ep) * (y - (q + ep * kap) / (1 + Bq * ep)) ^ 2 + ((-Bq) * q ^ 2 / 2 + kap * q + ep * kap ^ 2 / 2) / (1 + Bq * ep) := by
  field_simp
  ring

/-- For positive gm and sg, the local energy in units of E₀, with q² replaced by the variance 1/(sg + gm), equals (1 + gm·sg)/(sg + gm). -/
theorem mixed_estimate_as_single_fraction (gm sg : ℝ) (hgm : 0 < gm) (hsg : 0 < sg) :
    gm + (1 - gm ^ 2) / (sg + gm) = (1 + gm * sg) / (sg + gm) := by
  field_simp
  ring

/-- For positive gm and sg, the expression (1 + gm·sg)/(sg + gm) for the mixed estimate in units of E₀ equals 1 plus the relative bias (gm − 1)(sg − 1)/(sg + gm). -/
theorem mixed_estimate_eq_one_add_factored_bias (gm sg : ℝ) (hgm : 0 < gm) (hsg : 0 < sg) :
    (1 + gm * sg) / (sg + gm) = 1 + (gm - 1) * (sg - 1) / (sg + gm) := by
  field_simp
  ring

end DiffusionMonteCarloOfTheHarmonic
